import Mathlib

/-!
# Critical end point of a field-induced polar transition

A crystal has uniform equilibrium polarisation P along a field E parallel to [111], at zero stress. Its free energy density is F = aP²/2 + bP⁴/4 + cP⁶/6 − EP, with b < 0 < c. Here bm is −b, cs is c, and As and Ps are a and P at the critical end point.

The other symbols are dimensionless. The reduced polarisation pp is P√(c/|b|), the reduced field is E·c^(3/2)/|b|^(5/2), and the reduced free energy is F·c²/|b|³. In reduced_field_slope, tt is ac/b²; in reduced_field_about_end_point it is ac/b² − 9/20. On the first-order line, tm is ac/b², em the reduced field, mm and nn the mean and product of the two coexisting pp, and kk the constant term of the remaining quadratic factor. pc is pp at the end point, and x is pp − pc.
-/

open Real

namespace CriticalEndPointOfAField

/-- The derivative of the reduced field with respect to the reduced polarisation is tt − 9/20 plus five times the square of pp² − 3/10. -/
theorem reduced_field_slope (tt pp : ℝ) (htt : 0 < tt) (hpp : 0 < pp) :
    deriv (fun pp ↦ tt * pp - pp ^ 3 + pp ^ 5) pp = tt - 9 / 20 + 5 * (pp ^ 2 - 3 / 10) ^ 2 := by
  have hder : HasDerivAt (fun pp ↦ tt * pp - pp ^ 3 + pp ^ 5) _ pp :=
    (((hasDerivAt_id' _).const_mul tt).fun_sub ((hasDerivAt_id' _).fun_pow 3)).fun_add ((hasDerivAt_id' _).fun_pow 5)
  rw [hder.deriv]
  ring

/-- Inserting the end-point values As and Ps into the equation of state gives the field 6b²/(25c) · √(3|b|/(10c)). -/
theorem field_at_critical_end_point (bm cs As Ps : ℝ) (hbm : 0 < bm) (hcs : 0 < cs) (eAs : As = 9 * bm ^ 2 / (20 * cs))
    (ePs : Ps = √(3 * bm / (10 * cs))) :
    As * Ps - bm * Ps ^ 3 + cs * Ps ^ 5 = 6 * bm ^ 2 / (25 * cs) * √(3 * bm / (10 * cs)) := by
  subst ePs eAs
  grind

/-- With the coefficients of the first-order line, the reduced free energy plus nn²·kk/6 equals one sixth of the product of a squared quadratic and a second quadratic in the reduced polarisation. -/
theorem free_energy_factorisation_on_first_order_line (pp mm em kk nn tm : ℝ) (hpp : 0 < pp) (hmm : 0 < mm)
    (eem : em = 8 * mm ^ 3 / 3 * (8 * mm ^ 2 / 3 - 1 / 2))
    (ekk : kk = 20 * mm ^ 2 / 3 - 1 / 2) (enn : nn = 8 * mm ^ 2 / 3 - 1 / 2)
    (etm : tm = 80 * mm ^ 4 / 9 - 2 * mm ^ 2 + 1 / 4) :
    tm * pp ^ 2 / 2 - pp ^ 4 / 4 + pp ^ 6 / 6 - em * pp + nn ^ 2 * kk / 6 = (pp ^ 2 - 2 * mm * pp + nn) ^ 2 * (pp ^ 2 + 4 * mm * pp + kk) / 6 := by
  subst etm enn ekk eem
  ring

/-- The reduced field minus its end-point value and minus pc·tt equals tt·x + 2x³ + 5pc·x⁴ + x⁵, where x is the reduced polarisation measured from the end point. -/
theorem reduced_field_about_end_point (tt x pc : ℝ) (htt : 0 < tt) (epc : pc = √(3 / 10)) :
    (9 / 20 + tt) * (pc + x) - (pc + x) ^ 3 + (pc + x) ^ 5 - 6 * pc / 25 - pc * tt = tt * x + 2 * x ^ 3 + 5 * pc * x ^ 4 + x ^ 5 := by
  subst epc
  grind

end CriticalEndPointOfAField
